import Mathlib

/-!
# Algebraic steps towards the Wannier threshold law for electron-impact ionisation

Near threshold, two electrons leave a fixed ion of charge z·e (z = 2 when Li⁺ is ionised) with total energy en. Their motion is classical, has zero total angular momentum, and is linearised about opposite positions at distance r from the ion. With ks = e²/(4πε₀) and ζ = z−1/4, their potential energy −2ζ·ks/r equals −en at r = rEs.

Each component w of their midpoint's displacement obeys u²(1+u)w″ − (u/2)w′ − g·z·w/(2ζ) = 0, where u = r/rEs, primes mean d/du, and g = −1 (transverse) or 2 (longitudinal). For small u, w/r ∝ u^p with p = −1/4 ± (1/4)√(9+8gz/ζ).

The positive longitudinal root ns is the Wannier exponent (cross section ∝ en^ns) and satisfies (ns+1)(ns−1/2) = z/ζ. The index j labels the terms of the longitudinal series w ∝ u^(ns+1)·Σc_j·u^j.
-/

open Real

namespace AlgebraicStepsTowardsTheWannierThreshold

/-- With rEs = 2(z − 1/4)·ks/en as the unit of length and en as the unit of energy, the scaled Coulomb constant ks/(en·rEs) equals 1/(2(z − 1/4)), which does not contain the energy. -/
theorem scaled_coulomb_constant_independent_of_energy (z en ks rEs : ℝ) (hz : 0 < z) (hen : 0 < en) (hks : 0 < ks) (hne : en * rEs ≠ 0)
    (hne1 : 2 * (z - 1 / 4) ≠ 0) (erEs : rEs = 2 * (z - 1 / 4) * ks / en) :
    ks / (en * rEs) = 1 / (2 * (z - 1 / 4)) := by
  subst erEs
  field_simp

/-- For the transverse (bending) modes, g = −1, the radicand 9 − 8z/(z − 1/4) in the exponents p equals (4z − 9)/(4z − 1). -/
theorem transverse_mode_radicand (z : ℝ) (hz : 0 < z) (hne : z - 1 / 4 ≠ 0) (hne1 : 4 * z - 1 ≠ 0) :
    9 - 8 * z / (z - 1 / 4) = (4 * z - 9) / (4 * z - 1) := by
  grind

/-- For the longitudinal modes, g = 2, the radicand 9 + 16z/(z − 1/4) in the exponents p equals (100z − 9)/(4z − 1). -/
theorem longitudinal_mode_radicand (z : ℝ) (hz : 0 < z) (hne : z - 1 / 4 ≠ 0) (hne1 : 4 * z - 1 ≠ 0) :
    9 + 16 * z / (z - 1 / 4) = (100 * z - 9) / (4 * z - 1) := by
  grind

/-- For positive j and ns, the factor (ns + j + 2)(ns + j + 1) − (ns + j + 2)/2 − (ns + 1)(ns − 1/2), which multiplies c_(j+1) in the recurrence for the longitudinal series, equals (j + 1)(j + 2·ns + 3/2). -/
theorem series_recurrence_coefficient_factorises (j ns : ℝ) (hj : 0 < j) (hns : 0 < ns) :
    (ns + j + 2) * (ns + j + 1) - (ns + j + 2) / 2 - (ns + 1) * (ns - 1 / 2) = (j + 1) * (j + 2 * ns + 3 / 2) := by
  ring

end AlgebraicStepsTowardsTheWannierThreshold
